import Mathlib

/-!
# Hydrogen desorption from Ge(100) with isolated surface Si

Hydrogen is bound in pairs, at most one per dimer, on non-interacting Ge–Ge and Si–Ge dimers of a Ge(100) surface. Pairs desorb irreversibly as H₂ with first-order constants kg (Ge–Ge) and ks (Si–Ge). xs is the fraction of dimers that are Ge–Ge, and rr = (1 − xs)/xs is the number of Si–Ge dimers per Ge–Ge dimer. Ks is the equilibrium ratio of Si–Ge to Ge–Ge occupation at low coverage.

Both occupations are assumed small, and transfer between sites fast enough to maintain equilibrium. The shares of hydrogen on Si–Ge and Ge–Ge dimers are then p = rr·Ks/(1 + rr·Ks) and q = 1/(1 + rr·Ks), and the coverage decays with the effective constant k_eff = q·kg + p·ks = (kg + rr·Ks·ks)/(1 + rr·Ks). The quantities kg, ks, Ks, xs and rr are positive.
-/

open Real

namespace HydrogenDesorptionFromGeWithIsolated

/-- With rr = (1 − xs)/xs, the effective decay constant equals the mean of ks and kg with weights (1 − xs)·Ks and xs, respectively. -/
theorem effective_decay_constant_in_terms_of_ge_dimer_fraction (kg ks Ks xs : ℝ) (hkg : 0 < kg) (hks : 0 < ks) (hKs : 0 < Ks) (hxs : 0 < xs)
    (hne : 1 + (1 - xs) / xs * Ks ≠ 0) (hne1 : (1 - xs) * Ks + xs ≠ 0) :
    (kg + (1 - xs) / xs * Ks * ks) / (1 + (1 - xs) / xs * Ks) = ((1 - xs) * Ks * ks + xs * kg) / ((1 - xs) * Ks + xs) := by
  grind

/-- The difference between the Si-free decay constant kg and k_eff, divided by the dimer ratio rr, equals Ks·(k_eff − ks), a linear function of k_eff with slope Ks and a zero at ks. -/
theorem scaled_rate_reduction_linear_in_effective_decay_constant (kg ks Ks rr : ℝ) (hkg : 0 < kg) (hks : 0 < ks) (hKs : 0 < Ks) (hrr : 0 < rr) :
    (kg - (kg + rr * Ks * ks) / (1 + rr * Ks)) / rr = Ks * ((kg + rr * Ks * ks) / (1 + rr * Ks) - ks) := by
  field_simp
  ring

/-- At fixed kg, ks and rr, Ks times the derivative of k_eff with respect to Ks equals −(kg − ks)·p·q, where p and q are the shares of hydrogen on the two kinds of dimer. -/
theorem sensitivity_of_effective_decay_constant_to_equilibrium_ratio (kg ks Ks rr : ℝ) (hkg : 0 < kg) (hks : 0 < ks) (hKs : 0 < Ks) (hrr : 0 < rr) :
    Ks * deriv (fun Ks ↦ (kg + rr * Ks * ks) / (1 + rr * Ks)) Ks = (-(kg - ks)) * (rr * Ks / (1 + rr * Ks)) * (1 / (1 + rr * Ks)) := by
  have hder : HasDerivAt (fun Ks ↦ (kg + rr * Ks * ks) / (1 + rr * Ks)) _ Ks :=
    ((((hasDerivAt_id' _).const_mul rr).mul_const ks).const_add kg).fun_div (((hasDerivAt_id' _).const_mul rr).const_add 1) (by positivity)
  rw [hder.deriv]
  field_simp
  ring

end HydrogenDesorptionFromGeWithIsolated
